import Mathlib

/-!
# Transient nucleation in a weakly supersaturated vapour

A vapour is held at constant temperature T and supersaturation ratio S > 1 from time t = 0. Spherical clusters gain and lose single molecules, with surface-limited growth and unit sticking. The work of forming a cluster has its maximum W* at the critical radius. The kinetics are taken in the limit ln S ≪ 1 and W* ≫ kT, where r drifts at the speed (1 − 1/r)/τ; this defines the time constant τ.

Symbols: r is the cluster radius divided by the critical radius, and d = r − 1. q is the surface energy per area divided by kT, v the molecular volume, L = ln S, a = W*/kT and th = t/τ.
-/

open Real

namespace TransientNucleationInAWeaklySupersaturated

/-- For a spherical cluster of radius r · 2qv/L, the bulk and surface terms of the work of formation, in units of kT, add up to (4π(2qv/L)²q/3)(3r² − 2r³). -/
theorem work_of_formation_in_scaled_radius (r q v L : ℝ) (hr : 0 < r) (hq : 0 < q) (hv : 0 < v) (hL : 0 < L) :
    (-(4 * π * (r * 2 * q * v / L) ^ 3 / (3 * v))) * L + 4 * π * (r * 2 * q * v / L) ^ 2 * q = 4 * π * (2 * q * v / L) ^ 2 * q / 3 * (3 * r ^ 2 - 2 * r ^ 3) := by
  field_simp
  ring

/-- The derivative of r²/(2(1 − r)²) with respect to r is r/(1 − r)³. For clusters below the critical region, the differentiated function is 3a times the leading-order variance of the dissolution time in units of τ. -/
theorem deriv_scaled_variance_of_dissolution_time (r : ℝ) (hr : 0 < r) (hne : 2 * (1 - r) ^ 2 ≠ 0) (hne1 : (1 - r) ^ 3 ≠ 0) :
    deriv (fun r ↦ r ^ 2 / (2 * (1 - r) ^ 2)) r = r / (1 - r) ^ 3 := by
  have hder : HasDerivAt (fun r ↦ r ^ 2 / (2 * (1 - r) ^ 2)) _ r :=
    ((hasDerivAt_id' _).fun_pow 2).fun_div ((((hasDerivAt_id' _).const_sub 1).fun_pow 2).const_mul 2) hne
  rw [hder.deriv]
  grind

/-- For d > 0, the double-exponential cluster flux J = exp(−exp(−(th − ln(6a) − ln d − d + 1))), in units of the steady flux, satisfies the drift equation ∂J/∂th + (d/(1 + d)) ∂J/∂d = 0. -/
theorem double_exponential_flux_satisfies_drift_equation (a th d : ℝ) (ha : 0 < a) (hth : 0 < th) (hd : 0 < d) :
    deriv (fun th ↦ exp (-exp (-(th - log (6 * a) - log d - d + 1)))) th + d / (1 + d) * deriv (fun d ↦ exp (-exp (-(th - log (6 * a) - log d - d + 1)))) d = 0 := by
  have hder1 : HasDerivAt (fun th ↦ exp (-exp (-(th - log (6 * a) - log d - d + 1)))) _ th :=
    (((((hasDerivAt_id' _).sub_const (log (6 * a))).sub_const (log d)).sub_const d).add_const 1).fun_neg.exp.fun_neg.exp
  have hder2 : HasDerivAt (fun d ↦ exp (-exp (-(th - log (6 * a) - log d - d + 1)))) _ d :=
    (((((hasDerivAt_id' _).log (by positivity)).const_sub (th - log (6 * a))).fun_sub (hasDerivAt_id' _)).add_const 1).fun_neg.exp.fun_neg.exp
  rw [hder1.deriv, hder2.deriv]
  field_simp
  ring

end TransientNucleationInAWeaklySupersaturated
